import Mathlib

/-!
# Sheet resistance under a shallow groove in an AlGaN barrier

A gallium nitride transistor has an AlGaN barrier of thickness t over a two-dimensional electron gas. A wide, flat-bottomed groove of depth d thins the barrier. The electron density is assumed to follow the local thickness h as n∞(1 − c/h), where c is the critical thickness at which it vanishes. With constant mobility, the sheet resistance is r/(1 − c/h), where r is its limit for a very thick barrier.

In the first theorem, rt and rg are the sheet resistances under the intact barrier and under the groove, and q = t − d − c is the remaining thickness above the critical one. In the second, a = t − c and x is the variable groove depth, so c·x/(a(a − x)) is the increase in sheet resistance divided by r.
-/

open Real

namespace SheetResistanceUnderAShallowGroove

/-- For a groove that leaves the barrier thicker than the critical thickness c, the sheet resistance under the groove exceeds that under the intact barrier by r·c·d/((t − c)(t − d − c)). -/
theorem sheet_resistance_increase_under_groove (r c d q t rg rt : ℝ) (hr : 0 < r) (hc : 0 < c) (hd : 0 < d) (hq : 0 < q)
    (hne : 1 - c / (t - d) ≠ 0) (hne1 : t - d ≠ 0) (hne2 : 1 - c / t ≠ 0)
    (hne3 : (t - c) * (t - d - c) ≠ 0) (et : t = c + d + q)
    (erg : rg = r / (1 - c / (t - d))) (ert : rt = r / (1 - c / t)) :
    rg - rt = r * c * d / ((t - c) * (t - d - c)) := by
  subst ert erg et
  grind

/-- The increase in sheet resistance in units of r, c·x/(a(a − x)), has derivative c/a² with respect to the groove depth x at x = 0. -/
theorem normalized_sheet_resistance_increase_slope_at_zero_depth (c a : ℝ) (hc : 0 < c) (ha : 0 < a) (hne : a * (a - 0) ≠ 0) :
    deriv (fun x ↦ c * x / (a * (a - x))) 0 = c / a ^ 2 := by
  have hder : HasDerivAt (fun x ↦ c * x / (a * (a - x))) _ 0 :=
    ((hasDerivAt_id' _).const_mul c).fun_div (((hasDerivAt_id' _).const_sub a).const_mul a) (by positivity)
  rw [hder.deriv]
  grind

end SheetResistanceUnderAShallowGroove
